import Mathlib

/-!
# Auger recombination of two electrons and a hole: threshold and linearized rate

In a semiconductor, two conduction electrons collide: one fills an empty valence state (a hole), the other takes up the released energy. The bands are parabolic and isotropic with extrema at the same wavevector, and momentum and energy are conserved. Carriers follow Boltzmann statistics at temperature T.

Wavevectors are in units of √(2mₑkT)/ħ, with mₑ the electron mass, and energies in units of kT. m is the electron mass divided by the hole mass, and g is the band gap divided by kT. Along one axis, P is the wavevector of the final electron, s the sum and u the difference of the initial electrons' wavevectors; the valence state is at s − P.

C is the Auger coefficient: recombination runs at C times electron density squared times hole density. na and pa are the equilibrium densities of electrons and holes, and y is the excess density common to both.
-/

open Real

namespace AugerRecombinationOfTwoElectronsAnd

/-- Along one axis, the kinetic energy of the two initial electrons and the hole is a term in u², a term in the square of s − 2mP/(1 + 2m), and a remainder mP²/(1 + 2m). -/
theorem carrier_kinetic_energy_complete_square (m P s u : ℝ) (hm : 0 < m) (hP : 0 < P) :
    ((s + u) / 2) ^ 2 + ((s - u) / 2) ^ 2 + m * (s - P) ^ 2 = u ^ 2 / 2 + (1 / 2 + m) * (s - 2 * m * P / (1 + 2 * m)) ^ 2 + m * P ^ 2 / (1 + 2 * m) := by
  field_simp
  ring

/-- Let the final electron have kinetic energy g(1 + 2m)/(1 + m), each initial electron m/(1 + 2m) times its wavevector, and the valence state −1/(1 + 2m) times it. Then the gap and the kinetic energies of the initial electrons and the hole add up to the final electron's kinetic energy. -/
theorem energy_balance_at_threshold (m g : ℝ) (hm : 0 < m) (hg : 0 < g) :
    g + 2 * (m / (1 + 2 * m)) ^ 2 * g * (1 + 2 * m) / (1 + m) + m * (1 / (1 + 2 * m)) ^ 2 * g * (1 + 2 * m) / (1 + m) = g * (1 + 2 * m) / (1 + m) := by
  field_simp
  ring

/-- With an initial electron at mP/(1 + 2m) and the valence state at −P/(1 + 2m), their wavevectors differ by P(1 + m)/(1 + 2m). -/
theorem momentum_transfer_at_threshold (m P : ℝ) (hm : 0 < m) (hP : 0 < P) :
    m * P / (1 + 2 * m) + P / (1 + 2 * m) = P * (1 + m) / (1 + 2 * m) := by
  ring

/-- The derivative of the net Auger recombination rate with respect to the excess density y, taken at equilibrium, is C·na·(na + pa). -/
theorem deriv_net_recombination_rate_at_equilibrium (C na pa : ℝ) (hC : 0 < C) (hna : 0 < na) (hpa : 0 < pa) :
    deriv (fun y ↦ C * (na + y) * ((na + y) * (pa + y) - na * pa)) 0 = C * na * (na + pa) := by
  have hder : HasDerivAt (fun y ↦ C * (na + y) * ((na + y) * (pa + y) - na * pa)) _ 0 :=
    (((hasDerivAt_id' _).const_add na).const_mul C).fun_mul ((((hasDerivAt_id' _).const_add na).fun_mul ((hasDerivAt_id' _).const_add pa)).sub_const (na * pa))
  rw [hder.deriv]
  ring

end AugerRecombinationOfTwoElectronsAnd
